import Mathlib

/-!
# Sensitivity of the nucleation rate and crossover width of NiSi₂ growth in NiSi

NiSi₂ nucleates randomly and uniformly in NiSi at rate I per untransformed area and spreads sideways at isotropic speed v, each nucleus spanning the thickness at once. I and v are taken as constant and the same in a wide film and a narrow line of width w. At time t the transformed fractions are 1 − exp(−K₃t³) in the film, with K₃ = πIv²/3, and 1 − exp(−K₂t²) in the line (w ≪ vt), with K₂ = Iwv. Solving gives v = 3wK₃/(πK₂) and I = πK₂²/(3w²K₃). The kinetics cross over at widths around ℓ = (v/I)^(1/3), so ln ℓ = ln(v/I)/3.

In the theorems, a0 is the line width w, a2 is K₂ and a3 is K₃, all positive; log is the natural logarithm. The logarithmic derivatives below are the first-order coefficients relating relative errors in w, K₃ and K₂ to those in I and ℓ.
-/

open Real

namespace SensitivityOfTheNucleationRateAnd

/-- At fixed K₂ and K₃, the inferred nucleation rate I = πK₂²/(3w²K₃) satisfies w ∂(ln I)/∂w = −2. -/
theorem nucleation_rate_log_sensitivity_to_line_width (a0 a2 a3 : ℝ) (ha0 : 0 < a0) (ha2 : 0 < a2) (ha3 : 0 < a3) :
    a0 * deriv (fun a0 ↦ log (π * a2 ^ 2 / (3 * a0 ^ 2 * a3))) a0 = -2 := by
  have hder : HasDerivAt (fun a0 ↦ log (π * a2 ^ 2 / (3 * a0 ^ 2 * a3))) _ a0 :=
    ((hasDerivAt_const _ (π * a2 ^ 2)).fun_div ((((hasDerivAt_id' _).fun_pow 2).const_mul 3).mul_const a3) (by positivity)).log (by positivity)
  rw [hder.deriv]
  field_simp
  ring

/-- At fixed w and K₂, the inferred nucleation rate satisfies K₃ ∂(ln I)/∂K₃ = −1, where K₃ is the rate constant of the film. -/
theorem nucleation_rate_log_sensitivity_to_film_constant (a0 a2 a3 : ℝ) (ha0 : 0 < a0) (ha2 : 0 < a2) (ha3 : 0 < a3) :
    a3 * deriv (fun a3 ↦ log (π * a2 ^ 2 / (3 * a0 ^ 2 * a3))) a3 = -1 := by
  have hder : HasDerivAt (fun a3 ↦ log (π * a2 ^ 2 / (3 * a0 ^ 2 * a3))) _ a3 :=
    ((hasDerivAt_const _ (π * a2 ^ 2)).fun_div ((hasDerivAt_id' _).const_mul (3 * a0 ^ 2)) (by positivity)).log (by positivity)
  rw [hder.deriv]
  field_simp
  ring

/-- At fixed w and K₃, the inferred nucleation rate satisfies K₂ ∂(ln I)/∂K₂ = 2, where K₂ is the rate constant of the line. -/
theorem nucleation_rate_log_sensitivity_to_line_constant (a0 a2 a3 : ℝ) (ha0 : 0 < a0) (ha2 : 0 < a2) (ha3 : 0 < a3) :
    a2 * deriv (fun a2 ↦ log (π * a2 ^ 2 / (3 * a0 ^ 2 * a3))) a2 = 2 := by
  have hder : HasDerivAt (fun a2 ↦ log (π * a2 ^ 2 / (3 * a0 ^ 2 * a3))) _ a2 :=
    ((((hasDerivAt_id' _).fun_pow 2).const_mul π).div_const (3 * a0 ^ 2 * a3)).log (by positivity)
  rw [hder.deriv]
  field_simp
  ring

/-- With v and I expressed through w, K₂ and K₃, the inferred crossover width ℓ = (v/I)^(1/3) satisfies w ∂(ln ℓ)/∂w = 1 at fixed K₂ and K₃. -/
theorem crossover_width_log_sensitivity_to_line_width (a0 a2 a3 : ℝ) (ha0 : 0 < a0) (ha2 : 0 < a2) (ha3 : 0 < a3) :
    a0 * deriv (fun a0 ↦ log (3 * a0 * a3 / (π * a2) / (π * a2 ^ 2 / (3 * a0 ^ 2 * a3))) / 3) a0 = 1 := by
  have hder : HasDerivAt (fun a0 ↦ log (3 * a0 * a3 / (π * a2) / (π * a2 ^ 2 / (3 * a0 ^ 2 * a3))) / 3) _ a0 :=
    ((((((hasDerivAt_id' _).const_mul 3).mul_const a3).div_const (π * a2)).fun_div ((hasDerivAt_const _ (π * a2 ^ 2)).fun_div ((((hasDerivAt_id' _).fun_pow 2).const_mul 3).mul_const a3) (by positivity)) (by positivity)).log (by positivity)).div_const 3
  rw [hder.deriv]
  field_simp
  ring

/-- At fixed w and K₂, the inferred crossover width satisfies K₃ ∂(ln ℓ)/∂K₃ = 2/3. -/
theorem crossover_width_log_sensitivity_to_film_constant (a0 a2 a3 : ℝ) (ha0 : 0 < a0) (ha2 : 0 < a2) (ha3 : 0 < a3) :
    a3 * deriv (fun a3 ↦ log (3 * a0 * a3 / (π * a2) / (π * a2 ^ 2 / (3 * a0 ^ 2 * a3))) / 3) a3 = 2 / 3 := by
  have hder : HasDerivAt (fun a3 ↦ log (3 * a0 * a3 / (π * a2) / (π * a2 ^ 2 / (3 * a0 ^ 2 * a3))) / 3) _ a3 :=
    (((((hasDerivAt_id' _).const_mul (3 * a0)).div_const (π * a2)).fun_div ((hasDerivAt_const _ (π * a2 ^ 2)).fun_div ((hasDerivAt_id' _).const_mul (3 * a0 ^ 2)) (by positivity)) (by positivity)).log (by positivity)).div_const 3
  rw [hder.deriv]
  field_simp
  ring

/-- At fixed w and K₃, the inferred crossover width satisfies K₂ ∂(ln ℓ)/∂K₂ = −1. -/
theorem crossover_width_log_sensitivity_to_line_constant (a0 a2 a3 : ℝ) (ha0 : 0 < a0) (ha2 : 0 < a2) (ha3 : 0 < a3) :
    a2 * deriv (fun a2 ↦ log (3 * a0 * a3 / (π * a2) / (π * a2 ^ 2 / (3 * a0 ^ 2 * a3))) / 3) a2 = -1 := by
  have hder : HasDerivAt (fun a2 ↦ log (3 * a0 * a3 / (π * a2) / (π * a2 ^ 2 / (3 * a0 ^ 2 * a3))) / 3) _ a2 :=
    ((((hasDerivAt_const _ (3 * a0 * a3)).fun_div ((hasDerivAt_id' _).const_mul π) (by positivity)).fun_div ((((hasDerivAt_id' _).fun_pow 2).const_mul π).div_const (3 * a0 ^ 2 * a3)) (by positivity)).log (by positivity)).div_const 3
  rw [hder.deriv]
  field_simp
  ring

end SensitivityOfTheNucleationRateAnd
